import Mathlib

/-!
# Ripples on a current-carrying void face: group velocity and field at finite depth

An electric current runs through an ohmic metal, parallel to its face with an insulating void. The face carries a shallow ripple of wavenumber k, and atoms move along the surface only, driven by the electron wind.

Fs is the wind force on a surface atom of the flat face, and Ms is the surface mobility (volume flux per unit width, divided by the force on each atom). For deep metal without capillarity, the ripple's angular frequency is −Ms·Fs·k², with velocities counted positive along the wind force.

For metal of finite depth, the coordinate x runs along Ef, the electric field at the flat face. The ripple has amplitude a and local height hh = a·cos(k·x). Hs is the depth of a flat insulating boundary below the mean face, which lies at y = 0.
-/

open Real

namespace RipplesOnACurrentCarryingVoid

/-- An undamped ripple on deep metal, with angular frequency −Ms·Fs·k², has the group velocity −2·Ms·Fs·k. -/
theorem group_velocity_of_undamped_ripple (k Ms Fs : ℝ) (hk : 0 < k) (hMs : 0 < Ms) (hFs : 0 < Fs) :
    deriv (fun k ↦ (-Ms) * Fs * k ^ 2) k = (-2) * Ms * Fs * k := by
  have hder : HasDerivAt (fun k ↦ (-Ms) * Fs * k ^ 2) _ k :=
    ((hasDerivAt_id' _).fun_pow 2).const_mul ((-Ms) * Fs)
  rw [hder.deriv]
  ring

/-- The disturbance potential Ef·a·sin(k·x)·cosh(k·(y + Hs))/sinh(k·Hs) has, at y = 0, the field component −Ef·k·hh/tanh(k·Hs) along x. -/
theorem ripple_field_at_finite_depth (x k a Ef Hs hh : ℝ) (hx : 0 < x) (hk : 0 < k) (ha : 0 < a) (hEf : 0 < Ef) (hHs : 0 < Hs)
    (ehh : hh = a * cos (k * x)) :
    -deriv (fun x ↦ Ef * a * sin (k * x) * cosh (k * (0 + Hs)) / sinh (k * Hs)) x = (-Ef) * k * hh / tanh (k * Hs) := by
  subst ehh
  have hder : HasDerivAt (fun x ↦ Ef * a * sin (k * x) * cosh (k * (0 + Hs)) / sinh (k * Hs)) _ x :=
    ((((hasDerivAt_id' _).const_mul k).sin.const_mul (Ef * a)).mul_const (cosh (k * (0 + Hs)))).div_const (sinh (k * Hs))
  rw [hder.deriv]
  simp only [Real.sinh_eq, Real.cosh_eq, Real.tanh_eq_sinh_div_cosh]
  field_simp
  ring

end RipplesOnACurrentCarryingVoid
